import Mathlib

/-!
# Energy change for a single spin flip in the Curie–Weiss magnet

A Curie–Weiss magnet has N spins, k of them up, magnetisation m = 2k/N − 1 and energy E = −N(Jm²/2 + hm), with coupling J and field h. At temperature T, with β = 1/(k_B T), the heat-bath probability of flipping a chosen spin depends on βΔE, where ΔE is the energy change caused by the flip.

In the theorems, nn is N, bb is βJ, xx is βh and k is the number of up spins before the flip; all four are taken as positive real numbers. The symbol en is the dimensionless energy βE before the flip. The symbols du and dv are the closed expressions for βΔE when a spin flips up (k → k + 1) and down (k → k − 1), respectively.
-/

open Real

namespace EnergyChangeForASingleSpin

/-- Flipping one spin from down to up, k → k + 1, changes the dimensionless energy βE by −2βJ(2k − N + 1)/N − 2βh. -/
theorem energy_change_of_flipping_spin_up (nn bb xx k du en : ℝ) (hnn : 0 < nn) (hbb : 0 < bb) (hxx : 0 < xx) (hk : 0 < k)
    (edu : du = (-2) * bb * (2 * k - nn + 1) / nn - 2 * xx)
    (een : en = (-nn) * (bb * (2 * k / nn - 1) ^ 2 / 2 + xx * (2 * k / nn - 1))) :
    (-nn) * (bb * (2 * (k + 1) / nn - 1) ^ 2 / 2 + xx * (2 * (k + 1) / nn - 1)) - en = du := by
  subst een edu
  field_simp
  ring

/-- Flipping one spin from up to down, k → k − 1, changes the dimensionless energy βE by 2βJ(2k − N − 1)/N + 2βh. -/
theorem energy_change_of_flipping_spin_down (nn bb xx k dv en : ℝ) (hnn : 0 < nn) (hbb : 0 < bb) (hxx : 0 < xx) (hk : 0 < k)
    (edv : dv = 2 * bb * (2 * k - nn - 1) / nn + 2 * xx)
    (een : en = (-nn) * (bb * (2 * k / nn - 1) ^ 2 / 2 + xx * (2 * k / nn - 1))) :
    (-nn) * (bb * (2 * (k - 1) / nn - 1) ^ 2 / 2 + xx * (2 * (k - 1) / nn - 1)) - en = dv := by
  subst een edv
  field_simp
  ring

end EnergyChangeForASingleSpin
